import Mathlib

/-!
# Steady back-stress in a creeping solder joint: end slopes and anode stress

A solder joint of length L occupies −L/2 ≤ x ≤ L/2, with the cathode end at −L/2 and the anode end at L/2. Electrons drive atoms towards +x, and no atoms cross either end. The stress p is positive in compression and measured from the current-free state. The premises are uniform temperature, diffusivity and current density, linear elasticity, small strains, and creep at a rate proportional to p.

G is the stress gradient dp/dx at which the atom flux vanishes, so blocked ends require dp/dx = G. The symbol lam is the creep length √(Kτ), where K is the diffusion coefficient of stress and 1/τ is the rate at which creep relaxes it. L, lam and G are positive. The theorems take as given the steady stress profile

p(x) = G·lam·sinh(x/lam)/cosh(L/(2·lam)).
-/

open Real

namespace SteadyBackStressInACreeping

/-- At the anode end x = L/2, the steady stress profile has slope G, the gradient at which the atom flux vanishes. -/
theorem steady_stress_gradient_at_anode_end (L lam G : ℝ) (hL : 0 < L) (hlam : 0 < lam) (hG : 0 < G) :
    deriv (fun x ↦ G * lam * sinh (x / lam) / cosh (L / (2 * lam))) (L / 2) = G := by
  have hder : HasDerivAt (fun x ↦ G * lam * sinh (x / lam) / cosh (L / (2 * lam))) _ (L / 2) :=
    (((hasDerivAt_id' _).div_const lam).sinh.const_mul (G * lam)).div_const (cosh (L / (2 * lam)))
  rw [hder.deriv]
  field_simp

/-- At the cathode end x = −L/2, the steady stress profile has slope G, the gradient at which the atom flux vanishes. -/
theorem steady_stress_gradient_at_cathode_end (L lam G : ℝ) (hL : 0 < L) (hlam : 0 < lam) (hG : 0 < G) :
    deriv (fun x ↦ G * lam * sinh (x / lam) / cosh (L / (2 * lam))) ((-L) / 2) = G := by
  have hder : HasDerivAt (fun x ↦ G * lam * sinh (x / lam) / cosh (L / (2 * lam))) _ ((-L) / 2) :=
    (((hasDerivAt_id' _).div_const lam).sinh.const_mul (G * lam)).div_const (cosh (L / (2 * lam)))
  rw [hder.deriv]
  simp only [Real.sinh_eq, Real.cosh_eq, Real.tanh_eq_sinh_div_cosh]
  field_simp
  ring

/-- At the anode end x = L/2, the steady stress profile takes the value G·lam·tanh(L/(2·lam)). -/
theorem steady_stress_at_anode_end (L lam G : ℝ) (hL : 0 < L) (hlam : 0 < lam) (hG : 0 < G) :
    G * lam * sinh (L / 2 / lam) / cosh (L / (2 * lam)) = G * lam * tanh (L / (2 * lam)) := by
  rw [Real.tanh_eq_sinh_div_cosh]
  field_simp

end SteadyBackStressInACreeping
